import Mathlib

/-!
# Expansion of the fluctuation theorem for a two-terminal conductor through third degree

A conductor joins two reservoirs at temperature T, with voltage V, in a magnetic field B. The long-time cumulant generating function per unit time of the transferred charge, F(χ, A; B), has counting variable χ (z in the theorems) and affinity A = V/(k_B T) (aa in the theorems). Microreversibility and steady-state assumptions give the fluctuation theorem F(χ, A; B) = F(−χ−A, A; −B), taken here as background.

Lmn (L20, L11, L30, L21, L12) is the coefficient of χᵐAⁿ/(m! n!) in F, or in its field-even or field-odd part. The fluctuation theorem requires L10 = 0 for both parts; L20 = 2·L11, L30 = 0 and L21 = L12 for the even part; and L20 = L11 = 0, L30 = 6·L12 and L21 = 3·L12 for the odd part. The theorems are polynomial identities in real variables; the two factorizations have these relations already inserted.
-/

open Real

namespace ExpansionOfTheFluctuationTheoremFor

/-- Under χ → −χ−A, the quadratic part L20·χ²/2 + L11·χA of the generating function becomes L20·χ²/2 + (L20 − L11)·χA + (L20/2 − L11)·A². -/
theorem quadratic_part_under_substitution (z aa L20 L11 : ℝ) :
    L20 * ((-z) - aa) ^ 2 / 2 + L11 * ((-z) - aa) * aa = L20 * z ^ 2 / 2 + (L20 - L11) * z * aa + (L20 / 2 - L11) * aa ^ 2 := by
  ring

/-- Under χ → −χ−A, the cubic part L30·χ³/6 + L21·χ²A/2 + L12·χA²/2 of the generating function becomes −L30·χ³/6 + (L21 − L30)·χ²A/2 + (2·L21 − L12 − L30)·χA²/2 + (3·L21 − 3·L12 − L30)·A³/6. -/
theorem cubic_part_under_substitution (z aa L30 L21 L12 : ℝ) :
    L30 * ((-z) - aa) ^ 3 / 6 + L21 * ((-z) - aa) ^ 2 * aa / 2 + L12 * ((-z) - aa) * aa ^ 2 / 2 = (-L30) * z ^ 3 / 6 + (L21 - L30) * z ^ 2 * aa / 2 + (2 * L21 - L12 - L30) * z * aa ^ 2 / 2 + (3 * L21 - 3 * L12 - L30) * aa ^ 3 / 6 := by
  ring

/-- With L20 = 2·L11, L21 = L12 and L30 = 0 inserted, the quadratic and cubic terms of the field-even part of the generating function sum to χ(χ + A)(L11 + L12·A/2). -/
theorem field_even_part_factorizes_through_third_degree (z aa L11 L12 : ℝ) :
    2 * L11 * z ^ 2 / 2 + L11 * z * aa + L12 * z ^ 2 * aa / 2 + L12 * z * aa ^ 2 / 2 = z * (z + aa) * (L11 + L12 * aa / 2) := by
  ring

/-- With L30 = 6·L12 and L21 = 3·L12 inserted, the cubic terms of the field-odd part of the generating function sum to L12·χ(χ + A)(2χ + A)/2. -/
theorem field_odd_cubic_part_factorizes (z aa L12 : ℝ) :
    6 * L12 * z ^ 3 / 6 + 3 * L12 * z ^ 2 * aa / 2 + L12 * z * aa ^ 2 / 2 = L12 * z * (z + aa) * (2 * z + aa) / 2 := by
  ring

end ExpansionOfTheFluctuationTheoremFor
